import Mathlib

/-!
# Filtering of guide roughness by a block copolymer edge

A block copolymer domain edge follows a rough resist guide. The guide edge is statistically stationary, and its covariance decays exponentially with correlation length a > 0. The copolymer edge has a line tension, is held harmonically by the guide and has a small slope. In equilibrium it follows a guide undulation of wavenumber q with the amplitude factor 1/(1 + b²q²), where the filter length b > 0 is the square root of line tension over holding stiffness per length of line. The fraction of the guide's variance transferred to the copolymer edge, without thermal noise, is a/π times the integral of 1/((1 + a²q²)(1 + b²q²)²) over all q. This integral is minus the derivative at g = 1 of the integral of 1/((1 + a²q²)(g + b²q²)), whose closed form is π/(ga + b√g). Here g is a dimensionless auxiliary variable.
-/

open Real

namespace FilteringOfGuideRoughnessByA

/-- Minus the derivative of the closed form π/(ga + b√g) with respect to g, taken at g = 1, is π(2a + b)/(2(a + b)²). -/
theorem neg_deriv_spectral_integral_closed_form_at_one (a b : ℝ) (ha : 0 < a) (hb : 0 < b) :
    -deriv (fun g ↦ π / (g * a + b * √g)) 1 = π * (2 * a + b) / (2 * (a + b) ^ 2) := by
  have hder : HasDerivAt (fun g ↦ π / (g * a + b * √g)) _ 1 :=
    (hasDerivAt_const _ π).fun_div (((hasDerivAt_id' _).mul_const a).fun_add (((hasDerivAt_id' _).sqrt (by positivity)).const_mul b)) (by positivity)
  rw [hder.deriv]
  field_simp
  ring

/-- The transferred fraction of the variance, a(2a + b)/(2(a + b)²), equals the short-correlation form a/(2b) times the factor 1 − a²/(a + b)². -/
theorem transferred_fraction_eq_short_correlation_form_mul_factor (a b : ℝ) (ha : 0 < a) (hb : 0 < b) :
    a * (2 * a + b) / (2 * (a + b) ^ 2) = a / (2 * b) * (1 - a ^ 2 / (a + b) ^ 2) := by
  field_simp
  ring

end FilteringOfGuideRoughnessByA
